import Mathlib

/-!
# Interstitial supersaturation set by extended defects

Dilute self-interstitials exchange atoms with extended crystal defects. Their supersaturation S is concentration over equilibrium concentration. Neglecting the added atom's entropy, capture and emission balance at S = exp(ee/th), where ee is the energy of a defect's last added atom relative to a lattice atom and th = kT is the thermal energy.

Equal defects with balance value q compete with a surface draining the excess; steady state means P(q−S) = S−1. Here P is defect density times capture coefficient times the drain's time constant.

For a large circular faulted loop of radius r in an isotropic elastic medium, the last atom's energy is (Ω/b)[γ + L(ln(r/rc)+1)/r], with atomic volume Ω, Burgers vector length b, fault energy per area γ, core length rc and L = Gb²/(4π(1−ν)) (shear modulus G, Poisson's ratio ν). The theorems' variables are positive.
-/

open Real

namespace InterstitialSupersaturationSetByExtendedDefects

/-- The supersaturation S = (Pq + 1)/(P + 1) satisfies the steady-state condition P(q − S) = S − 1, in which net emission from the defects equals loss to the surface. -/
theorem supersaturation_satisfies_steady_state_balance (P q : ℝ) (hP : 0 < P) (hq : 0 < q) :
    P * (q - (P * q + 1) / (P + 1)) = (P * q + 1) / (P + 1) - 1 := by
  field_simp
  ring

/-- The defects' balance value q minus the steady-state supersaturation (Pq + 1)/(P + 1) equals (q − 1)/(P + 1). -/
theorem steady_supersaturation_distance_from_balance_value (P q : ℝ) (hP : 0 < P) (hq : 0 < q) :
    q - (P * q + 1) / (P + 1) = (q - 1) / (P + 1) := by
  field_simp
  ring

/-- At fixed energy ee of the last added atom, the derivative of the balance supersaturation exp(ee/th) with respect to the thermal energy th is −ee/th² times that supersaturation. -/
theorem balance_supersaturation_deriv_thermal_energy (th ee : ℝ) (hth : 0 < th) (hee : 0 < ee) :
    deriv (fun th ↦ exp (ee / th)) th = (-ee) / th ^ 2 * exp (ee / th) := by
  have hder : HasDerivAt (fun th ↦ exp (ee / th)) _ th :=
    ((hasDerivAt_const _ ee).fun_div (hasDerivAt_id' _) (by positivity)).exp
  rw [hder.deriv]
  ring

/-- The dislocation line term L(ln(r/rc) + 1)/r, which enters the energy of a loop's last atom with the factor Ω/b, has the derivative −L ln(r/rc)/r² with respect to the loop radius r. -/
theorem loop_line_term_deriv_radius (r rc L : ℝ) (hr : 0 < r) (hrc : 0 < rc) (hL : 0 < L) :
    deriv (fun r ↦ L * (log (r / rc) + 1) / r) r = (-L) * log (r / rc) / r ^ 2 := by
  have hder : HasDerivAt (fun r ↦ L * (log (r / rc) + 1) / r) _ r :=
    (((((hasDerivAt_id' _).div_const rc).log (by positivity)).add_const 1).const_mul L).fun_div (hasDerivAt_id' _) (by positivity)
  rw [hder.deriv]
  field_simp
  ring

end InterstitialSupersaturationSetByExtendedDefects
